import Mathlib

/-!
# Directivity factor of a first-order microphone

A first-order microphone responds to a distant sound source with the pattern b + (1 − b) cos θ, where θ is the angle between the microphone axis and the direction towards the source. The real number b is the omnidirectional share of the pattern, and the response straight ahead is 1. The mean squared response over all directions is b² + (1 − b)²/3. Qb is the on-axis directivity factor, the squared response straight ahead divided by this mean; its formula 1/(b² + (1 − b)²/3) is a premise, as are the nonzero denominators.

With complex weights the response is A + B cos θ. Here p1 and p2 are the real and imaginary parts of A, and q1 and q2 are those of B. The mean squared response is then |A|² + |B|²/3.
-/

open Real

namespace DirectivityFactorOfAFirstOrder

/-- The mean squared response over all directions equals 1/4 plus 4/3 times the square of the deviation of b from 1/4. -/
theorem mean_square_response_completed_square (b : ℝ) :
    b ^ 2 + (1 - b) ^ 2 / 3 = 1 / 4 + 4 / 3 * (b - 1 / 4) ^ 2 := by
  ring

/-- The on-axis directivity factor equals 4 divided by the sum of 1 and 16/3 times the square of the deviation of b from 1/4. -/
theorem directivity_factor_from_deviation_of_b (b Qb : ℝ) (hne : b ^ 2 + (1 - b) ^ 2 / 3 ≠ 0) (hne1 : 1 + 16 / 3 * (b - 1 / 4) ^ 2 ≠ 0)
    (eQb : Qb = 1 / (b ^ 2 + (1 - b) ^ 2 / 3)) :
    Qb = 4 / (1 + 16 / 3 * (b - 1 / 4) ^ 2) := by
  subst eQb
  grind

/-- For complex weights A and B, four times the mean squared response minus the squared magnitude of the response straight ahead equals |B − 3A|²/3. -/
theorem four_mean_square_sub_on_axis_square_complex_weights (p1 p2 q1 q2 : ℝ) :
    4 * (p1 ^ 2 + p2 ^ 2 + (q1 ^ 2 + q2 ^ 2) / 3) - (p1 + q1) ^ 2 - (p2 + q2) ^ 2 = ((q1 - 3 * p1) ^ 2 + (q2 - 3 * p2) ^ 2) / 3 := by
  ring

end DirectivityFactorOfAFirstOrder
